import Mathlib

/-!
# Plastic shear at the blocked interfaces of a sheared tin layer

A tin layer of thickness h occupies −h/2 < y < h/2 and is sheared parallel to its two interfaces, where plastic shear is blocked. The plastic shear γₚ stores the energy ½Hγₚ² + ½HL²(∂γₚ/∂y)² per unit volume, where H is the hardening modulus and L is the length that sets the weight of the gradient term. The shear stress τ is uniform and increases monotonically, and flow is independent of rate. S = τ − τ₀ is the excess of the shear stress over the flow stress τ₀. During plastic flow, Hγₚ − HL² ∂²γₚ/∂y² = S, and the profile considered is

γₚ(y) = (S/H)·[1 − cosh(y/L)/cosh(h/(2L))].

The theorems evaluate this profile at the two interfaces, with h, L, H and S positive.
-/

open Real

namespace PlasticShearAtTheBlockedInterfaces

/-- The plastic shear profile is zero at the interface y = h/2. -/
theorem plastic_shear_vanishes_at_upper_interface (h L H S : ℝ) (hh : 0 < h) (hL : 0 < L) (hH : 0 < H) (hS : 0 < S) :
    S / H * (1 - cosh (h / 2 / L) / cosh (h / (2 * L))) = 0 := by
  field_simp
  ring

/-- The plastic shear profile is zero at the interface y = −h/2. -/
theorem plastic_shear_vanishes_at_lower_interface (h L H S : ℝ) (hh : 0 < h) (hL : 0 < L) (hH : 0 < H) (hS : 0 < S) :
    S / H * (1 - cosh ((-h) / 2 / L) / cosh (h / (2 * L))) = 0 := by
  simp only [Real.sinh_eq, Real.cosh_eq, Real.tanh_eq_sinh_div_cosh]
  field_simp
  ring

end PlasticShearAtTheBlockedInterfaces
